import Mathlib

/-!
# Elastic and thermal contact of two half-spaces: stresses under a cosine pressure and the Hertz contact

Two isotropic, linearly elastic half-spaces touch without friction or adhesion. Their thermal conductivities are kA and kC.

One body, with shear modulus mu and Poisson's ratio nu, carries the surface pressure p0·cos(q·x). Here x runs along the surface and y is depth. The trial displacements are

u_x = p0/(2·mu·q)·(q·y−1+2·nu)·exp(−q·y)·sin(q·x),
u_y = p0/(2·mu·q)·(q·y+2−2·nu)·exp(−q·y)·cos(q·x),

with divergence dv = ∂u_x/∂x + ∂u_y/∂y. Tension counts positive.

For a paraboloidal summit with curvature radius rh, aa is the contact radius and rr the distance from the axis. The contact modulus Ee satisfies 1/Ee = (1−ν₁²)/E₁+(1−ν₂²)/E₂, with Young's moduli Eᵢ and Poisson's ratios νᵢ. A pressure p separates the surfaces by (2/Ee)·Kp, where K is convolution with 1/(2π·distance). Hertz's pressure is (2·Ee/(π·rh))·√(aa²−rr²), and K√(aa²−rr²) = π·(2·aa²−rr²)/8 on the contact disc is taken as given.

All variables are assumed positive, except dv.
-/

open Real

namespace ElasticAndThermalContactOfTwo

/-- The divergence of the trial displacement field is −(1−2·nu)·(p0/mu)·exp(−q·y)·cos(q·x). -/
theorem divergence_of_trial_displacement (x y q p0 mu nu dv : ℝ) (hx : 0 < x) (hy : 0 < y) (hq : 0 < q) (hp0 : 0 < p0)
    (hmu : 0 < mu) (hnu : 0 < nu)
    (edv : dv = deriv (fun x ↦ p0 / (2 * mu * q) * (q * y - 1 + 2 * nu) * exp ((-q) * y) * sin (q * x)) x + deriv (fun y ↦ p0 / (2 * mu * q) * (q * y + 2 - 2 * nu) * exp ((-q) * y) * cos (q * x)) y) :
    dv = (-(1 - 2 * nu)) * p0 / mu * exp ((-q) * y) * cos (q * x) := by
  subst edv
  have hder1 : HasDerivAt (fun x ↦ p0 / (2 * mu * q) * (q * y - 1 + 2 * nu) * exp ((-q) * y) * sin (q * x)) _ x :=
    ((hasDerivAt_id' _).const_mul q).sin.const_mul (p0 / (2 * mu * q) * (q * y - 1 + 2 * nu) * exp ((-q) * y))
  have hder2 : HasDerivAt (fun y ↦ p0 / (2 * mu * q) * (q * y + 2 - 2 * nu) * exp ((-q) * y) * cos (q * x)) _ y :=
    ((((((hasDerivAt_id' _).const_mul q).add_const 2).sub_const (2 * nu)).const_mul (p0 / (2 * mu * q))).fun_mul ((hasDerivAt_id' _).const_mul (-q)).exp).mul_const (cos (q * x))
  rw [hder1.deriv, hder2.deriv]
  field_simp
  ring

/-- For the trial field, Hooke's normal stress in the depth direction multiplied by (1−2·nu), written as 2·mu·nu·dv + 2·mu·(1−2·nu)·∂u_y/∂y, equals −(1−2·nu)·p0·(1+q·y)·exp(−q·y)·cos(q·x). -/
theorem scaled_normal_stress_of_trial_displacement (x y q p0 mu nu dv : ℝ) (hx : 0 < x) (hy : 0 < y) (hq : 0 < q) (hp0 : 0 < p0)
    (hmu : 0 < mu) (hnu : 0 < nu)
    (edv : dv = deriv (fun x ↦ p0 / (2 * mu * q) * (q * y - 1 + 2 * nu) * exp ((-q) * y) * sin (q * x)) x + deriv (fun y ↦ p0 / (2 * mu * q) * (q * y + 2 - 2 * nu) * exp ((-q) * y) * cos (q * x)) y) :
    2 * mu * nu * dv + 2 * mu * (1 - 2 * nu) * deriv (fun y ↦ p0 / (2 * mu * q) * (q * y + 2 - 2 * nu) * exp ((-q) * y) * cos (q * x)) y = (-(1 - 2 * nu)) * p0 * (1 + q * y) * exp ((-q) * y) * cos (q * x) := by
  subst edv
  have hder1 : HasDerivAt (fun x ↦ p0 / (2 * mu * q) * (q * y - 1 + 2 * nu) * exp ((-q) * y) * sin (q * x)) _ x :=
    ((hasDerivAt_id' _).const_mul q).sin.const_mul (p0 / (2 * mu * q) * (q * y - 1 + 2 * nu) * exp ((-q) * y))
  have hder2 : HasDerivAt (fun y ↦ p0 / (2 * mu * q) * (q * y + 2 - 2 * nu) * exp ((-q) * y) * cos (q * x)) _ y :=
    ((((((hasDerivAt_id' _).const_mul q).add_const 2).sub_const (2 * nu)).const_mul (p0 / (2 * mu * q))).fun_mul ((hasDerivAt_id' _).const_mul (-q)).exp).mul_const (cos (q * x))
  rw [hder1.deriv, hder2.deriv]
  field_simp
  ring

/-- For the trial field, Hooke's shear stress mu·(∂u_x/∂y + ∂u_y/∂x) equals −p0·q·y·exp(−q·y)·sin(q·x). -/
theorem shear_stress_of_trial_displacement (x y q p0 mu nu : ℝ) (hx : 0 < x) (hy : 0 < y) (hq : 0 < q) (hp0 : 0 < p0) (hmu : 0 < mu)
    (hnu : 0 < nu) :
    mu * (deriv (fun y ↦ p0 / (2 * mu * q) * (q * y - 1 + 2 * nu) * exp ((-q) * y) * sin (q * x)) y + deriv (fun x ↦ p0 / (2 * mu * q) * (q * y + 2 - 2 * nu) * exp ((-q) * y) * cos (q * x)) x) = (-p0) * q * y * exp ((-q) * y) * sin (q * x) := by
  have hder1 : HasDerivAt (fun y ↦ p0 / (2 * mu * q) * (q * y - 1 + 2 * nu) * exp ((-q) * y) * sin (q * x)) _ y :=
    ((((((hasDerivAt_id' _).const_mul q).sub_const 1).add_const (2 * nu)).const_mul (p0 / (2 * mu * q))).fun_mul ((hasDerivAt_id' _).const_mul (-q)).exp).mul_const (sin (q * x))
  have hder2 : HasDerivAt (fun x ↦ p0 / (2 * mu * q) * (q * y + 2 - 2 * nu) * exp ((-q) * y) * cos (q * x)) _ x :=
    ((hasDerivAt_id' _).const_mul q).cos.const_mul (p0 / (2 * mu * q) * (q * y + 2 - 2 * nu) * exp ((-q) * y))
  rw [hder1.deriv, hder2.deriv]
  field_simp
  ring

/-- The thermal resistivities 1/kA and 1/kC of the two bodies add up to 2 divided by the harmonic mean conductivity 2·kA·kC/(kA+kC). -/
theorem sum_of_resistivities_eq_two_div_harmonic_mean (kA kC : ℝ) (hkA : 0 < kA) (hkC : 0 < kC) :
    1 / kA + 1 / kC = 2 / (2 * kA * kC / (kA + kC)) := by
  field_simp
  ring

/-- The undeformed gap rr²/(2·rh) and the given expression for the combined surface displacement under Hertz's pressure on the contact disc add up to aa²/rh, independently of rr. -/
theorem summit_gap_plus_hertz_displacement_is_constant (aa rr Ee rh : ℝ) (haa : 0 < aa) (hrr : 0 < rr) (hEe : 0 < Ee) (hrh : 0 < rh) :
    rr ^ 2 / (2 * rh) + 2 / Ee * (2 * Ee / (π * rh)) * π * (2 * aa ^ 2 - rr ^ 2) / 8 = aa ^ 2 / rh := by
  field_simp
  ring

end ElasticAndThermalContactOfTwo
